import Mathlib

/-!
# The Karplus relation for vicinal proton couplings in a four-orbital model

In a model of H–C–C–H with four orbitals and four independent electrons, the Fermi contact interaction couples the protons in second order. Each C–H bond has matrix element −b; the carbon hybrids interact through t = t₀ + t₁cos φ, where φ is the dihedral angle. The coupling contains the factor F = (1+ξ)²/(1−ξ) + (1−ξ)²/(1+ξ) − 2(1−ξ²), where ξ = t/(2√(b²+t²/4)) is written xs. To leading order in t/b, the coupling follows the Karplus relation J(φ) = Ak·cos²φ + Bk·cos φ + Ck. Jtk and Jgk are the trans and gauche couplings. The positive parameters wss, wsp and wpp are the negatives of the s–s, s–pσ and pσ–pσ matrix elements between the carbons, each pσ orbital pointing at the other carbon. For tetrahedral carbons, t₀ = −wss/4 + wsp/(2√3) − wpp/12.
-/

open Real

namespace TheKarplusRelationForVicinalProton

/-- For ξ > 0, the numerator of F over the common denominator 1 − ξ², namely (1+ξ)³ + (1−ξ)³ − 2(1−ξ²)², equals 2ξ²(5 − ξ²). -/
theorem coupling_factor_numerator (xs : ℝ) (hxs : 0 < xs) :
    (1 + xs) ^ 3 + (1 - xs) ^ 3 - 2 * (1 - xs ^ 2) ^ 2 = 2 * xs ^ 2 * (5 - xs ^ 2) := by
  ring

/-- In the Karplus relation, the trans coupling J(π) minus the eclipsed coupling J(0) equals −2·Bk. -/
theorem trans_minus_eclipsed_coupling (Ak Bk Ck : ℝ) :
    Ak * (cos π) ^ 2 + Bk * cos π + Ck - (Ak * (cos 0) ^ 2 + Bk * cos 0 + Ck) = (-2) * Bk := by
  simp
  ring

/-- For tetrahedral carbons, twelve times the angle-independent part t₀ of the interaction between the hybrids equals 2√3·wsp − 3·wss − wpp. -/
theorem twelve_times_tetrahedral_axial_interaction (wss wsp wpp : ℝ) (hwss : 0 < wss) (hwsp : 0 < wsp) (hwpp : 0 < wpp) :
    12 * ((-wss) / 4 + wsp / (2 * √3) - wpp / 12) = 2 * √3 * wsp - 3 * wss - wpp := by
  grind

/-- At the trans angle φ = π, the Karplus relation gives Jtk = Ak − Bk + Ck. -/
theorem karplus_at_trans_angle (Ak Bk Ck Jtk : ℝ) (eJtk : Jtk = Ak - Bk + Ck) :
    Ak * (cos π) ^ 2 + Bk * cos π + Ck = Jtk := by
  subst eJtk
  simp
  ring

/-- At the gauche angle φ = π/3, the Karplus relation gives Jgk = Ak/4 + Bk/2 + Ck. -/
theorem karplus_at_gauche_angle (Ak Bk Ck Jgk : ℝ) (eJgk : Jgk = Ak / 4 + Bk / 2 + Ck) :
    Ak * (cos (π / 3)) ^ 2 + Bk * cos (π / 3) + Ck = Jgk := by
  subst eJgk
  simp
  ring

/-- The trans coupling minus the gauche coupling equals (3/4)(Ak − 2·Bk). -/
theorem trans_minus_gauche_coupling (Ak Bk Ck Jgk Jtk : ℝ) (eJgk : Jgk = Ak / 4 + Bk / 2 + Ck) (eJtk : Jtk = Ak - Bk + Ck) :
    Jtk - Jgk = 3 / 4 * (Ak - 2 * Bk) := by
  subst eJtk eJgk
  ring

/-- The coupling averaged with equal weights over one trans and two gauche rotamers, (Jtk + 2·Jgk)/3, equals Ak/2 + Ck. -/
theorem mean_coupling_of_equally_populated_rotamers (Ak Bk Ck Jgk Jtk : ℝ) (eJgk : Jgk = Ak / 4 + Bk / 2 + Ck) (eJtk : Jtk = Ak - Bk + Ck) :
    (Jtk + 2 * Jgk) / 3 = Ak / 2 + Ck := by
  subst eJtk eJgk
  ring

end TheKarplusRelationForVicinalProton
